import Mathlib

/-!
# The Hulthén potential: partial sums and factors of the s-wave Jost function

A particle with zero angular momentum and wave number k obeys u″ + (k²−U)u = 0 in the Hulthén potential U = −U₀x/(1−x), where x = exp(−r/a), U₀>0 and a>0. Put β = U₀a² and z = −2ika. The Jost solution is x^(z/2)·Σcₙxⁿ, with c₀=1 and the recursion n(n+z)cₙ = ((n−1)(n−1+z)−β)cₙ₋₁, taken here as a premise. Its value at r=0 (x=1) is the Jost function, the product over n≥1 of the factors 1−β/(n(n+z)).

All variables in the theorems are real. Both b and w stand for β, and c1, c2, c3 are c₁, c₂, c₃. The second factor vanishes at z = z2 = β/2−2, and d1, d2 are c₁, c₂ at that point. For real k>0 with (ka)²>β, q = ka and s = √(q²−β); n is the index of the factor.
-/

open Real

namespace TheHulthNPotentialPartialSums

/-- For z > 0 and β > 0, the partial sum 1 + c₁ + c₂ + c₃ of the Jost series at the origin equals the product of the first three factors 1 − β/(n(n+z)). -/
theorem partial_sum_eq_product_of_first_three_factors (z b c1 c2 c3 : ℝ) (hz : 0 < z) (hb : 0 < b) (ec1 : c1 = (-b) / (1 + z))
    (ec2 : c2 = c1 * (1 + z - b) / (2 * (2 + z)))
    (ec3 : c3 = c2 * (2 * (2 + z) - b) / (3 * (3 + z))) :
    1 + c1 + c2 + c3 = (1 - b / (1 + z)) * (1 - b / (2 * (2 + z))) * (1 - b / (3 * (3 + z))) := by
  subst ec3 ec2 ec1
  field_simp
  ring

/-- For β > 0 and z = β/2 − 2, where the second factor vanishes, the partial sum 1 + c₁ + c₂ is zero, provided 1 + z and 2 + z are nonzero. -/
theorem partial_sum_vanishes_at_zero_of_second_factor (w z2 d1 d2 : ℝ) (hw : 0 < w) (hne : 1 + z2 ≠ 0) (hne1 : 2 * (2 + z2) ≠ 0)
    (ez2 : z2 = w / 2 - 2) (ed1 : d1 = (-w) / (1 + z2))
    (ed2 : d2 = d1 * (1 + z2 - w) / (2 * (2 + z2))) :
    1 + d1 + d2 = 0 := by
  subst ed2 ed1 ez2
  grind

/-- For β = 2 and z > 0, the first two factors of the Jost function multiply to (z − 1)/(z + 2), so the denominator 1 + z of the first factor cancels. -/
theorem product_of_first_two_factors_at_beta_two (z : ℝ) (hz : 0 < z) :
    (1 - 2 / (1 + z)) * (1 - 2 / (2 * (2 + z))) = (z - 1) / (z + 2) := by
  field_simp
  ring

/-- For positive q, s and n, with β = q² − s², the numerator (n² − β)² + 4q²n² of the squared modulus of factor n at real k equals (n² + (q + s)²)(n² + (q − s)²). -/
theorem squared_modulus_numerator_factorizes (q s n : ℝ) (hq : 0 < q) (hs : 0 < s) (hn : 0 < n) :
    (n ^ 2 - (q ^ 2 - s ^ 2)) ^ 2 + 4 * q ^ 2 * n ^ 2 = (n ^ 2 + (q + s) ^ 2) * (n ^ 2 + (q - s) ^ 2) := by
  ring

end TheHulthNPotentialPartialSums
